import Mathlib

/-!
# Error factors of iterative dose correction in mask writing

A mask is written with dose D and coverage ρ (local exposed area fraction). The deposited energy has a short-range forward part of weight 1 and a backscattered part of weight η, spread by a normalised Gaussian g. Edges print in place at the threshold energy C/2, giving D+2ηKD = C with Kv = g∗(ρv). This is solved by iterating D ↦ D+ω(C−D−2ηKD) with relaxation ω.

In the theorems, a = ηΛ > 0, where the spectrum of K lies in [0,Λ] (Λ = ρ for uniform coverage). It is taken as given that each step multiplies the error norm by at most the larger of the fine-error factor 1−ω and the smooth-error factor ω(1+2a)−1. The tuned relaxation is ω = 1/(1+a). The symbol d > 0 is either an increase of a or a relative excess of ω, as the comments specify.
-/

open Real

namespace ErrorFactorsOfIterativeDoseCorrection

/-- At the tuned relaxation ω = 1/(1+a), the fine-error factor 1−ω equals a/(1+a). -/
theorem fine_error_factor_at_tuned_relaxation (a : ℝ) (ha : 0 < a) :
    1 - 1 / (1 + a) = a / (1 + a) := by
  field_simp
  ring

/-- At the tuned relaxation ω = 1/(1+a), the smooth-error factor ω(1+2a)−1 also equals a/(1+a). -/
theorem smooth_error_factor_at_tuned_relaxation (a : ℝ) (ha : 0 < a) :
    (1 + 2 * a) / (1 + a) - 1 = a / (1 + a) := by
  field_simp
  ring

/-- The derivative of the tuned error factor a/(1+a) with respect to a is 1/(1+a)². -/
theorem derivative_of_tuned_error_factor (a : ℝ) (ha : 0 < a) :
    deriv (fun a ↦ a / (1 + a)) a = 1 / (1 + a) ^ 2 := by
  have hder : HasDerivAt (fun a ↦ a / (1 + a)) _ a :=
    (hasDerivAt_id' _).fun_div ((hasDerivAt_id' _).const_add 1) (by positivity)
  rw [hder.deriv]
  ring

/-- If a rises to a+d while the relaxation is kept at 1/(1+a), the smooth-error factor becomes (a+2d)/(1+a). -/
theorem smooth_error_factor_after_backscatter_increase_without_retuning (a d : ℝ) (ha : 0 < a) (hd : 0 < d) :
    (1 + 2 * (a + d)) / (1 + a) - 1 = (a + 2 * d) / (1 + a) := by
  field_simp
  ring

/-- If the relaxation is too large by the fraction d, so that ω = (1+d)/(1+a), the smooth-error factor exceeds its tuned value a/(1+a) by (1+2a)d/(1+a). -/
theorem smooth_error_factor_increase_from_excess_relaxation (a d : ℝ) (ha : 0 < a) (hd : 0 < d) :
    (1 + d) * (1 + 2 * a) / (1 + a) - 1 - a / (1 + a) = (1 + 2 * a) * d / (1 + a) := by
  field_simp
  ring

/-- If the relaxation exceeds its tuned value 1/(1+a) by the fraction 1/(1+2a), the smooth-error factor equals 1. -/
theorem smooth_error_factor_equals_one_at_critical_excess_relaxation (a : ℝ) (ha : 0 < a) :
    (1 + 1 / (1 + 2 * a)) * (1 + 2 * a) / (1 + a) - 1 = 1 := by
  field_simp
  ring

end ErrorFactorsOfIterativeDoseCorrection
